import Mathlib

/-!
# Two algebraic steps for ⟨S²⟩ of an unrestricted Slater determinant

Consider a Slater determinant with collinear spins, whose spatial orbitals are orthonormal within each spin set. Spin is measured in units of ħ. The symbols nu and nd are the numbers of up and down electrons, with nu ≥ nd. The electron number is N = nu + nd and the spin projection is M = (nu − nd)/2. With Oᵢⱼ the overlap of up orbital i and down orbital j, the determinant has ⟨S²⟩ = M(M + 1) + nd − Σᵢⱼ |Oᵢⱼ|², which is not proved here. It is a superposition of eigenfunctions of S² with eigenvalues S(S + 1), where S = M, M + 1, …, N/2. In the second theorem, t stands for M, the lowest of these spins. Both theorems are algebraic identities for real nu, nd and t.
-/

open Real

namespace TwoAlgebraicStepsForSOf

/-- With M = (nu − nd)/2 and N = nu + nd, the overlap-independent part M(M + 1) + nd of ⟨S²⟩ equals M² + N/2. -/
theorem overlap_independent_part_eq_projection_sq_add_half_electron_number (nu nd : ℝ) :
    (nu - nd) / 2 * ((nu - nd) / 2 + 1) + nd = ((nu - nd) / 2) ^ 2 + (nu + nd) / 2 := by
  ring

/-- The value of S(S + 1) at spin S = t + 1 exceeds its value at S = t by 2(t + 1). -/
theorem spin_squared_eigenvalue_gap_between_adjacent_spins (t : ℝ) :
    (t + 1) * (t + 2) - t * (t + 1) = 2 * (t + 1) := by
  ring

end TwoAlgebraicStepsForSOf
